import Mathlib

/-!
# Gate control of the Fermi level in a graphene barristor

In a barristor, a gate shifts graphene's Fermi level and thereby the barrier to a semiconductor. The insulator is a linear capacitor, graphene charge follows zero-temperature statistics, and semiconductor charge is neglected unless a depleted film is included. The semiconductor is modelled as one level that exchanges electrons with graphene at rate g1 and empties irreversibly into the drain at rate g2; y is graphene's Fermi occupation at that level's energy.

Here q is the elementary charge, hb is ħ, w is graphene's Fermi velocity, Cg is the insulator capacitance per area, and u is the Fermi level μ measured from the Dirac point. Vg is the gate voltage measured from neutrality, and Vz = π·hb²·w²·Cg/(4q³). The ratio of film to insulator capacitance is r. Charge balance gives q·Vg = (1 + r)μ + μ²/(4q·Vz), with r = 0 without the film. All variables are positive.
-/

open Real

namespace GateControlOfTheFermiLevel

/-- The Fermi level μ = 2q·Vz·(√(1 + Vg/Vz) − 1) has the derivative q/√(1 + Vg/Vz) with respect to the gate voltage Vg. -/
theorem fermi_level_slope_in_gate_voltage (q Vg Vz : ℝ) (hq : 0 < q) (hVg : 0 < Vg) (hVz : 0 < Vz) :
    deriv (fun Vg ↦ 2 * q * Vz * (√(1 + Vg / Vz) - 1)) Vg = q / √(1 + Vg / Vz) := by
  have hder : HasDerivAt (fun Vg ↦ 2 * q * Vz * (√(1 + Vg / Vz) - 1)) _ Vg :=
    (((((hasDerivAt_id' _).div_const Vz).const_add 1).sqrt (by positivity)).sub_const 1).const_mul (2 * q * Vz)
  rw [hder.deriv]
  field_simp

/-- At the level occupation ρ = g1·y/(g1 + g2), the net inflow g1·(y − ρ) from the graphene equals the outflow g2·ρ into the drain. -/
theorem level_inflow_equals_outflow_at_steady_occupation (y g1 g2 : ℝ) (hy : 0 < y) (hg1 : 0 < g1) (hg2 : 0 < g2) :
    g1 * (y - g1 * y / (g1 + g2)) = g2 * g1 * y / (g1 + g2) := by
  field_simp
  ring

/-- With Vz = π·hb²·w²·Cg/(4q³), the expression Cg·u/(2q·Vz) for the quantum capacitance equals q² times graphene's density of states 2u/(π·hb²·w²) at the Fermi level u. -/
theorem quantum_capacitance_expressions_agree (u w q Cg hb : ℝ) (hu : 0 < u) (hw : 0 < w) (hq : 0 < q) (hCg : 0 < Cg) (hhb : 0 < hb) :
    Cg * u / (2 * q * (π * hb ^ 2 * w ^ 2 * Cg / (4 * q ^ 3))) = q ^ 2 * 2 * u / (π * hb ^ 2 * w ^ 2) := by
  field_simp
  ring

/-- For the Fermi level with a depleted film, μ = 2q·Vz·(√((1 + r)² + Vg/Vz) − 1 − r), the charge q divided by the slope dμ/dVg, assumed nonzero, equals √((1 + r)² + Vg/Vz). -/
theorem inverse_fermi_level_slope_with_depleted_film (q Vg Vz r : ℝ) (hq : 0 < q) (hVg : 0 < Vg) (hVz : 0 < Vz) (hr : 0 < r)
    (hne : deriv (fun Vg ↦ 2 * q * Vz * (√((1 + r) ^ 2 + Vg / Vz) - 1 - r)) Vg ≠ 0) :
    q / deriv (fun Vg ↦ 2 * q * Vz * (√((1 + r) ^ 2 + Vg / Vz) - 1 - r)) Vg = √((1 + r) ^ 2 + Vg / Vz) := by
  have hder : HasDerivAt (fun Vg ↦ 2 * q * Vz * (√((1 + r) ^ 2 + Vg / Vz) - 1 - r)) _ Vg :=
    ((((((hasDerivAt_id' _).div_const Vz).const_add ((1 + r) ^ 2)).sqrt (by positivity)).sub_const 1).sub_const r).const_mul (2 * q * Vz)
  rw [hder.deriv]
  field_simp

end GateControlOfTheFermiLevel
